import Mathlib

/-!
# Series coefficients of Dirac–Coulomb bound states

A Dirac electron of energy E=εmc² is bound to a fixed point nucleus, with z=Zα between 0 and 1. The angular quantum number is kap=κ, and gk=√(κ²−z²). With ρ=√(1−ε²)·mcr/ħ, r times the upper radial function is G=ρ^gk·exp(−ρ)·Σgₖρᵏ; the lower one has coefficients fₖ. The following results of the series solution are taken as given.

With ν=√((1−ε)/(1+ε)), the combination w₀=g₀+f₀/ν obeys w₀/g₀=1+(gk+κ)/(zν) and must vanish for a one-term series. For κ>0, nuZ=(κ−gk)/z is ν at the energy ε=gk/κ that such a state would have.

For n=2, j=1/2, put ga=√(1−z²) and Na=√(2(1+ga)). Then g₁/g₀=2(Na−κ)(Na−1+κ)/((Na²−1)·Na·(2−Na)). The signed coefficients cs and cp appear in the polynomial factors of G: 1+cs·ρ for 2s₁/₂ (κ=−1) and 1+cp·ρ for 2p₁/₂ (κ=+1). Denominators are assumed nonzero.
-/

open Real

namespace SeriesCoefficientsOfDiracCoulombBound

/-- For κ > 0, at the energy that a one-term series would require, the starting ratio w₀/g₀ = 1 + (gk + κ)/(z·nuZ) equals 2κ/(κ − gk). -/
theorem starting_value_ratio_for_positive_kappa (z kap gk nuZ : ℝ) (hz : 0 < z) (hkap : 0 < kap) (hne : z * nuZ ≠ 0)
    (hne1 : kap - gk ≠ 0) (egk : gk = √(kap ^ 2 - z ^ 2)) (enuZ : nuZ = (kap - gk) / z) :
    1 + (gk + kap) / (z * nuZ) = 2 * kap / (kap - gk) := by
  subst enuZ egk
  field_simp
  ring

/-- For the 2s₁/₂ state (κ = −1), the expression for the ratio g₁/g₀ in the upper radial function simplifies to cs = −2/(Na(Na − 1)). -/
theorem linear_coefficient_of_2s_half_upper_function (z ga Na cs : ℝ) (hz : 0 < z) (hne : Na * (Na - 1) ≠ 0)
    (hne1 : (Na ^ 2 - 1) * Na * (2 - Na) ≠ 0) (ega : ga = √(1 - z ^ 2))
    (eNa : Na = √(2 * (1 + ga))) (ecs : cs = (-2) / (Na * (Na - 1))) :
    2 * (Na + 1) * (Na - 2) / ((Na ^ 2 - 1) * Na * (2 - Na)) = cs := by
  subst ecs eNa ega
  grind

/-- For the 2p₁/₂ state (κ = +1), the expression for the ratio g₁/g₀ in the upper radial function simplifies to cp = 2/((Na + 1)(2 − Na)). -/
theorem linear_coefficient_of_2p_half_upper_function (z ga Na cp : ℝ) (hz : 0 < z) (hne : (Na + 1) * (2 - Na) ≠ 0)
    (hne1 : (Na ^ 2 - 1) * Na * (2 - Na) ≠ 0) (ega : ga = √(1 - z ^ 2))
    (eNa : Na = √(2 * (1 + ga))) (ecp : cp = 2 / ((Na + 1) * (2 - Na))) :
    2 * (Na - 1) * Na / ((Na ^ 2 - 1) * Na * (2 - Na)) = cp := by
  subst ecp eNa ega
  grind

end SeriesCoefficientsOfDiracCoulombBound
